import Mathlib

/-!
# Three-term identities for singlet bonds of spins ½

Consider spins ½ on distinct sites, four of which are labelled 1, 2, 3, 4 in order around a circle. Site a has spin-up state αₐ and spin-down state βₐ. The singlet bond from site a to site b is [ab] = (α(a)β(b) − β(a)α(b))/√2, where α(a) means αₐ and β(a) means βₐ. Since the factors carry site labels, they may be written in any order, and here they are represented by commuting real variables: u1, u2, u3, u4 stand for α at sites 1 to 4, and z1, z2, z3, z4 for β at those sites. Thus u1 * z3 - z1 * u3 represents √2 [13]. The theorems are polynomial identities in these variables. With bonds drawn as chords and unpaired α sites joined to an extra point on the circle, the first and third are the rules for removing crossings from a bond diagram.
-/

open Real

namespace ThreeTermIdentitiesForSingletBonds

/-- A singlet bond between sites 1 and 3 times spin up on site 2 satisfies [13]α₂ = [12]α₃ + [23]α₁. The identity is stated in polynomial form, with both sides multiplied by √2. -/
theorem bond_times_spin_up_three_term_identity (u1 u2 u3 z1 z2 z3 : ℝ) :
    (u1 * z3 - z1 * u3) * u2 = (u1 * z2 - z1 * u2) * u3 + (u2 * z3 - z2 * u3) * u1 := by
  ring

/-- A singlet bond between sites 1 and 3 times spin down on site 2 satisfies [13]β₂ = [12]β₃ + [23]β₁. The identity is stated in polynomial form, with both sides multiplied by √2. -/
theorem bond_times_spin_down_three_term_identity (u1 u2 u3 z1 z2 z3 : ℝ) :
    (u1 * z3 - z1 * u3) * z2 = (u1 * z2 - z1 * u2) * z3 + (u2 * z3 - z2 * u3) * z1 := by
  ring

/-- The product of two crossing singlet bonds is the sum of the two non-crossing pairings of the same four sites: [13][24] = [12][34] + [14][23]. The identity is stated in polynomial form, with both sides multiplied by 2. -/
theorem crossed_bonds_eq_sum_of_uncrossed_pairings (u1 u2 u3 u4 z1 z2 z3 z4 : ℝ) :
    (u1 * z3 - z1 * u3) * (u2 * z4 - z2 * u4) = (u1 * z2 - z1 * u2) * (u3 * z4 - z3 * u4) + (u1 * z4 - z1 * u4) * (u2 * z3 - z2 * u3) := by
  ring

end ThreeTermIdentitiesForSingletBonds
